import Mathlib

/-!
# Anomalous magnetic moment and the fine-structure doublet of a hydrogen-like ion: the sign of κ

An electron of mass m and anomalous magnetic moment a is bound to a point nucleus of charge Z, as in B⁴⁺. We keep order (Zα)⁴ and first order in a, with ħ = c = 1 and α the fine-structure constant. The principal and orbital quantum numbers are n and l > 0.

Two formulas are premises. For a fixed nucleus, the anomalous moment shifts a level by δE = −q/[n³κ(2l+1)], where q = a(Zα)⁴m, κ = −(l+1) for j = l + ½, and κ = l for j = l − ½. For nuclear mass W and reduced mass m_r = mW/(m+W), the doublet splitting is Δ = (Zα)⁴m_r³[(1+2a)/m² + 2(1+a)/(mW)]/[2n³l(l+1)].

For a = 0 and a fixed nucleus, the splitting is Δ₀ = (Zα)⁴m/[2n³l(l+1)]. In the recoil theorem, q stands for a itself.
-/

open Real

namespace AnomalousMagneticMomentAndTheFine

/-- The 2P₃/₂ shift −q/48, obtained with the wrong value κ = +2, and the 2P₁/₂ shift −q/24, weighted by their degeneracies 4 and 2, sum to −q/6. -/
theorem weighted_2p_shift_sum_with_wrong_kappa_sign (q : ℝ) (hq : 0 < q) :
    4 * ((-q) / 48) + 2 * ((-q) / 24) = (-q) / 6 := by
  ring

/-- The value κ = −(l+1) of the level j = l + ½ satisfies κ(κ+1) = l(l+1). -/
theorem kappa_mul_kappa_add_one_for_upper_level (l : ℝ) (hl : 0 < l) :
    (-(l + 1)) * ((-(l + 1)) + 1) = l * (l + 1) := by
  ring

/-- The shift q/[n³(2l+1)(l+1)] of the level j = l + ½ minus the shift −q/[n³(2l+1)l] of the level j = l − ½ equals 2q/[2n³l(l+1)], which is 2aΔ₀. -/
theorem anomalous_shift_difference_eq_two_a_times_splitting (n l q : ℝ) (hn : 0 < n) (hl : 0 < l) (hq : 0 < q) :
    q / (n ^ 3 * (2 * l + 1)) * (1 / (l + 1) + 1 / l) = 2 * q / (2 * n ^ 3 * l * (l + 1)) := by
  field_simp
  ring

/-- With q = a, the part of Δ linear in a, taken without the factor (Zα)⁴/[2n³l(l+1)], is m_r³[2q/m² + 2q/(mW)] and equals 2q·m_r²/m. With that factor restored, this is 2aΔ₀(m_r/m)². -/
theorem anomalous_splitting_with_recoil (q m W : ℝ) (hq : 0 < q) (hm : 0 < m) (hW : 0 < W) :
    (m * W / (m + W)) ^ 3 * (2 * q / m ^ 2 + 2 * q / (m * W)) = 2 * q * (m * W / (m + W)) ^ 2 / m := by
  field_simp
  ring

end AnomalousMagneticMomentAndTheFine
